import Mathlib

/-!
# Ag filling an exit layer through the grain boundaries of a gold film

Ag crosses a gold film of thickness Ls along straight grain boundaries (area fraction fs, constant diffusivity Ds) into a uniform, initially empty exit layer of thickness hs. Grain interiors take up no Ag, layer and boundaries have equal site densities, and flow is quasi-steady. The layer is in local equilibrium with the boundary mouth, with constant layer-to-boundary ratio Ks of Ag site fractions. At the source the boundary fraction is fixed at bs. At time tt the layer's fraction follows the filling law cs = Ks·bs·(1 − exp(−tt/taus)), with time constant taus = Ks·hs·Ls/(fs·Ds).

The symbols a and b are readings of the layer's fraction at times t₁ and 2t₁, and rs = (b − a)/a. From these readings the law predicts a third reading b + (b − a)²/a at 3t₁ and a plateau a²/(2a − b).
-/

open Real

namespace AgFillingAnExitLayerThrough

/-- The exponential filling law satisfies the Ag balance of the exit layer: hs times the time derivative of the layer's Ag fraction equals the quasi-steady boundary flow fs·Ds·(bs − cs/Ks)/Ls. -/
theorem filling_law_satisfies_silver_balance (tt Ks hs Ls fs Ds bs taus cs : ℝ) (htt : 0 < tt) (hKs : 0 < Ks) (hhs : 0 < hs)
    (hLs : 0 < Ls) (hfs : 0 < fs) (hDs : 0 < Ds) (hbs : 0 < bs)
    (etaus : taus = Ks * hs * Ls / (fs * Ds)) (ecs : cs = Ks * bs * (1 - exp ((-tt) / taus))) :
    hs * deriv (fun tt ↦ Ks * bs * (1 - exp ((-tt) / (Ks * hs * Ls / (fs * Ds))))) tt = fs * Ds * (bs - cs / Ks) / Ls := by
  subst ecs etaus
  have hder : HasDerivAt (fun tt ↦ Ks * bs * (1 - exp ((-tt) / (Ks * hs * Ls / (fs * Ds))))) _ tt :=
    (((hasDerivAt_id' _).fun_neg.div_const (Ks * hs * Ls / (fs * Ds))).exp.const_sub 1).const_mul (Ks * bs)
  rw [hder.deriv]
  field_simp
  ring

/-- The derivative of the predicted third reading with respect to the second reading b, at fixed first reading a, is 1 + 2·rs. -/
theorem predicted_third_reading_deriv_second_reading (a b rs : ℝ) (ha : 0 < a) (hb : 0 < b) (ers : rs = (b - a) / a) :
    deriv (fun b ↦ b + (b - a) ^ 2 / a) b = 1 + 2 * rs := by
  subst ers
  have hder : HasDerivAt (fun b ↦ b + (b - a) ^ 2 / a) _ b :=
    (hasDerivAt_id' _).fun_add ((((hasDerivAt_id' _).sub_const a).fun_pow 2).div_const a)
  rw [hder.deriv]
  ring

/-- The derivative of the predicted third reading with respect to the first reading a, at fixed second reading b, is −(2·rs + rs²). -/
theorem predicted_third_reading_deriv_first_reading (a b rs : ℝ) (ha : 0 < a) (hb : 0 < b) (ers : rs = (b - a) / a) :
    deriv (fun a ↦ b + (b - a) ^ 2 / a) a = -(2 * rs + rs ^ 2) := by
  subst ers
  have hder : HasDerivAt (fun a ↦ b + (b - a) ^ 2 / a) _ a :=
    ((((hasDerivAt_id' _).const_sub b).fun_pow 2).fun_div (hasDerivAt_id' _) (by positivity)).const_add b
  rw [hder.deriv]
  field_simp
  ring

/-- For b ≠ 2a, the derivative of the inferred plateau a²/(2a − b) with respect to the second reading b, at fixed first reading a, is 1/(1 − rs)². -/
theorem inferred_plateau_deriv_second_reading (a b rs : ℝ) (ha : 0 < a) (hb : 0 < b) (hne : 2 * a - b ≠ 0) (hne1 : (1 - rs) ^ 2 ≠ 0)
    (ers : rs = (b - a) / a) :
    deriv (fun b ↦ a ^ 2 / (2 * a - b)) b = 1 / (1 - rs) ^ 2 := by
  subst ers
  have hder : HasDerivAt (fun b ↦ a ^ 2 / (2 * a - b)) _ b :=
    (hasDerivAt_const _ (a ^ 2)).fun_div ((hasDerivAt_id' _).const_sub (2 * a)) hne
  rw [hder.deriv]
  grind

end AgFillingAnExitLayerThrough
